import Mathlib

/-!
# Tin–tin neighbours and bonds in a random SiGeSn alloy

Each site of a periodic diamond lattice holds one atom, either Sn or a host atom (Si or Ge). Every site has four nearest neighbours; a bond is a nearest-neighbour pair. Sites are occupied independently, and x is the probability that a site holds Sn. A tin atom then has at least one tin neighbour with probability P = 1 − (1 − x)⁴, and its mean number of tin neighbours is 4x. The mean fraction of Sn–Sn bonds is x². The indicator of a bond is 1 if both ends hold Sn and 0 otherwise.

In the last theorem the number of tin atoms is prescribed instead: W is the number of lattice sites, x is the tin fraction, and all placements of the xW tin atoms are equally likely. The theorems are algebraic identities between the expressions that these counts give.
-/

open Real

namespace TinTinNeighboursAndBondsIn

/-- The mean fractions of Sn–Sn bonds, x², Sn–host bonds, 2x(1 − x), and host–host bonds, (1 − x)², add up to 1. -/
theorem bond_fractions_sum_to_one (x : ℝ) (hx : 0 < x) :
    x ^ 2 + 2 * x * (1 - x) + (1 - x) ^ 2 = 1 := by
  ring

/-- The probability P = 1 − (1 − x)⁴ that a tin atom has at least one tin neighbour expands to 4x − 6x² + 4x³ − x⁴. -/
theorem tin_neighbour_probability_expansion (x : ℝ) (hx : 0 < x) :
    1 - (1 - x) ^ 4 = 4 * x - 6 * x ^ 2 + 4 * x ^ 3 - x ^ 4 := by
  ring

/-- The mean number 4x of tin neighbours of a tin atom, minus the probability P that it has at least one, equals x²(6 − 4x + x²). -/
theorem mean_tin_neighbours_minus_neighbour_probability (x : ℝ) (hx : 0 < x) :
    4 * x - (1 - (1 - x) ^ 4) = x ^ 2 * (6 - 4 * x + x ^ 2) := by
  ring

/-- The variance x² − x⁴ of a bond's indicator, plus its covariance x³ − x⁴ with the indicator of each of the six bonds that share a site with it, factors as x²(1 − x)(1 + 7x). -/
theorem bond_covariance_sum_factorization (x : ℝ) (hx : 0 < x) :
    x ^ 2 - x ^ 4 + 6 * (x ^ 3 - x ^ 4) = x ^ 2 * (1 - x) * (1 + 7 * x) := by
  ring

/-- With exactly xW tin atoms on W sites, the mean Sn–Sn bond fraction xW(xW − 1)/(W(W − 1)) equals x² minus the correction x(1 − x)/(W − 1). -/
theorem tin_bond_fraction_at_fixed_tin_number (x W : ℝ) (hx : 0 < x) (hW : 0 < W) (hne : W * (W - 1) ≠ 0) (hne1 : W - 1 ≠ 0) :
    x * W * (x * W - 1) / (W * (W - 1)) = x ^ 2 - x * (1 - x) / (W - 1) := by
  field_simp
  ring

end TinTinNeighboursAndBondsIn
